import Mathlib

/-!
# A harmonic well driven by Ornstein–Uhlenbeck noise

In dimensionless units, the displacement q from the bottom of a harmonic well U = ks·q²/2 obeys dq/dt = −ks·q + η. Here ks > 0 is the curvature of the well, and η is Ornstein–Uhlenbeck noise with strength D and correlation time tp > 0.

The unified coloured-noise approximation and Fox's approximation both give a stationary density proportional to (1 + tp·U″)·exp(−Φ/D), with the effective potential Φ = U + tp·U′²/2. Primes are derivatives with respect to q.

Without either approximation, the normalised stationary correlation G(s) = ⟨q(s)q(0)⟩/⟨q²⟩ at time lag s ≥ 0 obeys dG/ds = −ks·G + ks·exp(−s/tp), with G(0) = 1. The theorems on G assume ks·tp ≠ 1 and concern the expression

[exp(−ks·s) − ks·tp·exp(−s/tp)]/(1 − ks·tp),

whose value at lag s is called Gs.
-/

open Real

namespace AHarmonicWellDrivenByOrnstein

/-- For the harmonic well U = ks·q²/2, the effective potential U + tp·U′²/2 equals ks·(1 + ks·tp)·q²/2. -/
theorem effective_potential_of_harmonic_well (q ks tp : ℝ) (hks : 0 < ks) (htp : 0 < tp) :
    ks * q ^ 2 / 2 + tp * (deriv (fun q ↦ ks * q ^ 2 / 2) q) ^ 2 / 2 = ks * (1 + ks * tp) * q ^ 2 / 2 := by
  have hder : HasDerivAt (fun q ↦ ks * q ^ 2 / 2) _ q :=
    (((hasDerivAt_id' _).fun_pow 2).const_mul ks).div_const 2
  rw [hder.deriv]
  ring

/-- For ks·tp ≠ 1, the expression G(s) = [exp(−ks·s) − ks·tp·exp(−s/tp)]/(1 − ks·tp) satisfies dG/ds = −ks·G + ks·exp(−s/tp) at every lag s > 0. -/
theorem correlation_formula_satisfies_ode (ks tp s Gs : ℝ) (hks : 0 < ks) (htp : 0 < tp) (hs : 0 < s) (hne : 1 - ks * tp ≠ 0)
    (eGs : Gs = (exp ((-ks) * s) - ks * tp * exp ((-s) / tp)) / (1 - ks * tp)) :
    deriv (fun s ↦ (exp ((-ks) * s) - ks * tp * exp ((-s) / tp)) / (1 - ks * tp)) s = (-ks) * Gs + ks * exp ((-s) / tp) := by
  subst eGs
  have hder : HasDerivAt (fun s ↦ (exp ((-ks) * s) - ks * tp * exp ((-s) / tp)) / (1 - ks * tp)) _ s :=
    (((hasDerivAt_id' _).const_mul (-ks)).exp.fun_sub (((hasDerivAt_id' _).fun_neg.div_const tp).exp.const_mul (ks * tp))).div_const (1 - ks * tp)
  rw [hder.deriv]
  field_simp
  ring

/-- For ks·tp ≠ 1, the expression for the normalised correlation G(s) has zero derivative with respect to the lag at s = 0. -/
theorem correlation_formula_has_zero_initial_slope (ks tp : ℝ) (hks : 0 < ks) (htp : 0 < tp) (hne : 1 - ks * tp ≠ 0) :
    deriv (fun s ↦ (exp ((-ks) * s) - ks * tp * exp ((-s) / tp)) / (1 - ks * tp)) 0 = 0 := by
  have hder : HasDerivAt (fun s ↦ (exp ((-ks) * s) - ks * tp * exp ((-s) / tp)) / (1 - ks * tp)) _ 0 :=
    (((hasDerivAt_id' _).const_mul (-ks)).exp.fun_sub (((hasDerivAt_id' _).fun_neg.div_const tp).exp.const_mul (ks * tp))).div_const (1 - ks * tp)
  rw [hder.deriv]
  field_simp
  ring

end AHarmonicWellDrivenByOrnstein
